import Mathlib

/-!
# Magnetic shielding of the nucleus in a hydrogen-like ion in the Dirac 1s state

A Dirac electron occupies the 1s state of a fixed point nucleus of charge Ze carrying a point magnetic dipole, in a uniform magnetic field (ħ=mₑ=c=1). The shielding is σ = α(4·Sone/9+2·Stwo/9), where α is the fine-structure constant and Sone, Stwo are the second-order radial Zeeman–hyperfine integrals in the channels κ=−1 and κ=2, respectively.

Here a=Zα, g=√(1−a²) (physically g>1/2), and t=a/(1+g)=−Q/P, with P, Q the large and small ground-state radial components. The Breit factor is b=1/(g(2g−1)), and rmean is the mean radius. The first-order Zeeman and hyperfine integrals are zt=∫2PQr dr and hh=∫2PQ/r² dr. For the κ=−1 Zeeman response P·(u,v), kk/(1+g) is the slope of tu−v in r. The symbol brk is the bracket in σ=−(4Zα²/9)·brk.

The expressions for the integrals are taken as given; the theorems verify the algebra that combines them.
-/

open Real

namespace MagneticShieldingOfTheNucleusIn

/-- The expression t/2 − t·zt/3 for the overlap of the κ=2 hyperfine response with the Zeeman source equals the closed form Stwo = a(g+2)/(3(1+g)). -/
theorem kappa_two_overlap_closed_form (g a Stwo t zt : ℝ) (hg : 0 < g) (ea : a = √(1 - g ^ 2))
    (eStwo : Stwo = a * (g + 2) / (3 * (1 + g))) (et : t = a / (1 + g))
    (ezt : zt = (-(2 * g + 1)) / 2) :
    t / 2 - t * zt / 3 = Stwo := by
  subst ezt et eStwo ea
  field_simp
  ring

/-- The contribution g·b·(−2a − zt(2−g)a/g) to Sone, from the 1/r term of the κ=−1 hyperfine response, simplifies to a·b·(1 − g/2 − g²). -/
theorem kappa_minus_one_inverse_radius_contribution (g a b zt : ℝ) (hg : 0 < g) (hne : g * (2 * g - 1) ≠ 0) (ea : a = √(1 - g ^ 2))
    (eb : b = 1 / (g * (2 * g - 1))) (ezt : zt = (-(2 * g + 1)) / 2) :
    g * b * ((-2) * a - zt * (2 - g) * a / g) = a * b * (1 - g / 2 - g ^ 2) := by
  subst ezt eb ea
  field_simp
  ring

/-- With rmean = (2g+1)/(2a), the contribution −a²·b·(rmean + t·zt) to Sone, from the term of the κ=−1 hyperfine response that has only a small component, equals −a·b·g(2g+1)/2. -/
theorem kappa_minus_one_small_component_contribution (g a b rmean t zt : ℝ) (hg : 0 < g) (hne : g * (2 * g - 1) ≠ 0) (hne1 : 2 * a ≠ 0)
    (ea : a = √(1 - g ^ 2)) (eb : b = 1 / (g * (2 * g - 1)))
    (ermean : rmean = (2 * g + 1) / (2 * a)) (et : t = a / (1 + g))
    (ezt : zt = (-(2 * g + 1)) / 2) :
    (-a ^ 2) * b * (rmean + t * zt) = (-a) * b * g * (2 * g + 1) / 2 := by
  subst ezt et ermean eb ea
  grind

/-- The expression zt·hh − kk·a/(2g) for the overlap of the κ=−1 Zeeman response with the hyperfine source, where kk = 2 − g − 2g², equals the closed form Sone = a·b·(4 − g − 2g²)/2. -/
theorem kappa_minus_one_zeeman_response_overlap_closed_form (g a b Sone hh kk zt : ℝ) (hg : 0 < g) (hne : g * (2 * g - 1) ≠ 0)
    (ea : a = √(1 - g ^ 2)) (eb : b = 1 / (g * (2 * g - 1)))
    (eSone : Sone = a * b * (4 - g - 2 * g ^ 2) / 2) (ehh : hh = (-2) * a ^ 3 * b)
    (ekk : kk = 2 - g - 2 * g ^ 2) (ezt : zt = (-(2 * g + 1)) / 2) :
    zt * hh - kk * a / (2 * g) = Sone := by
  subst ezt ekk ehh eSone eb ea
  grind

/-- With the closed forms of Sone and Stwo, the weighted channel sum 4·Sone/9 + 2·Stwo/9, which is σ/α, equals −4a·brk/9, where brk = 1/3 − 1/(6(1+g)) + 2/g − 3/(2g−1). -/
theorem shielding_channel_sum_partial_fractions (g a b Sone Stwo brk : ℝ) (hg : 0 < g) (hne : g * (2 * g - 1) ≠ 0) (hne1 : 2 * g - 1 ≠ 0)
    (ea : a = √(1 - g ^ 2)) (eb : b = 1 / (g * (2 * g - 1)))
    (eSone : Sone = a * b * (4 - g - 2 * g ^ 2) / 2)
    (eStwo : Stwo = a * (g + 2) / (3 * (1 + g)))
    (ebrk : brk = 1 / 3 - 1 / (6 * (1 + g)) + 2 / g - 3 / (2 * g - 1)) :
    4 * Sone / 9 + 2 * Stwo / 9 = (-4) * a * brk / 9 := by
  subst ebrk eStwo eSone eb ea
  grind

end MagneticShieldingOfTheNucleusIn
